import Mathlib

/-!
# Coulomb capture of positive ions by fixed acceptors

Singly positive ions diffuse in a crystal with diffusivity D, obey the Einstein relation and are captured by fixed, singly negative acceptors. r is the distance from an acceptor, and Rc is the capture radius, at which the Coulomb energy of an ion and an acceptor has magnitude kT.

In the cell model, one acceptor sits at the centre of a neutral sphere of radius b with a uniform positive background. The acceptor density is 3/(4πb³). One ion starts anywhere in the cell with uniform probability density, and t is the time since then.

An isolated acceptor has no background and absorbs ions at the contact radius a. prof is the steady ion density at r divided by its value far away, and ka = 4πD·Rc/(1 − exp(−Rc/a)) is the capture coefficient. For comparison, a neutral absorber of radius Rc is also considered.
-/

open Real

namespace CoulombCaptureOfPositiveIonsBy

/-- In the neutral cell, the ion's potential energy in units of kT, −Rc/r − Rc·r²/(2b³), has the slope Rc·(1/r² − r/b³). -/
theorem cell_potential_energy_slope (r b Rc : ℝ) (hr : 0 < r) (hb : 0 < b) (hRc : 0 < Rc) :
    deriv (fun r ↦ (-Rc) / r - Rc * r ^ 2 / (2 * b ^ 3)) r = Rc * (1 / r ^ 2 - r / b ^ 3) := by
  have hder : HasDerivAt (fun r ↦ (-Rc) / r - Rc * r ^ 2 / (2 * b ^ 3)) _ r :=
    ((hasDerivAt_const _ (-Rc)).fun_div (hasDerivAt_id' _) (by positivity)).fun_sub ((((hasDerivAt_id' _).fun_pow 2).const_mul Rc).div_const (2 * b ^ 3))
  rw [hder.deriv]
  ring

/-- For the uniform, exponentially decaying probability density of the ion, the radial current density is zero at the cell boundary r = b. -/
theorem current_zero_at_cell_boundary (b Rc D t : ℝ) (hb : 0 < b) (hRc : 0 < Rc) (hD : 0 < D) (ht : 0 < t) :
    (-D) * (0 + 3 / (4 * π * b ^ 3) * exp ((-t) / (1 / (4 * π * D * Rc * (3 / (4 * π * b ^ 3))))) * deriv (fun r ↦ (-Rc) / r - Rc * r ^ 2 / (2 * b ^ 3)) b) = 0 := by
  have hder : HasDerivAt (fun r ↦ (-Rc) / r - Rc * r ^ 2 / (2 * b ^ 3)) _ b :=
    ((hasDerivAt_const _ (-Rc)).fun_div (hasDerivAt_id' _) (by positivity)).fun_sub ((((hasDerivAt_id' _).fun_pow 2).const_mul Rc).div_const (2 * b ^ 3))
  rw [hder.deriv]
  field_simp
  ring

/-- For the steady profile around an isolated acceptor, the inward flow of ions through the sphere of radius r, divided by the ion density far away, equals the capture coefficient ka. -/
theorem isolated_acceptor_inward_flow_eq_capture_coefficient (r Rc D a ka prof : ℝ) (hr : 0 < r) (hRc : 0 < Rc) (hD : 0 < D) (ha : 0 < a)
    (hne : 1 - exp ((-Rc) / a) ≠ 0) (eka : ka = 4 * π * D * Rc / (1 - exp ((-Rc) / a)))
    (eprof : prof = (1 - exp (Rc / r - Rc / a)) / (1 - exp ((-Rc) / a))) :
    4 * π * r ^ 2 * D * (deriv (fun r ↦ (1 - exp (Rc / r - Rc / a)) / (1 - exp ((-Rc) / a))) r + Rc * prof / r ^ 2) = ka := by
  subst eprof eka
  have hder : HasDerivAt (fun r ↦ (1 - exp (Rc / r - Rc / a)) / (1 - exp ((-Rc) / a))) _ r :=
    ((((hasDerivAt_const _ Rc).fun_div (hasDerivAt_id' _) (by positivity)).sub_const (Rc / a)).exp.const_sub 1).div_const (1 - exp ((-Rc) / a))
  rw [hder.deriv]
  field_simp
  ring

/-- For the profile 1 − Rc/r around a neutral absorber of radius Rc, the inward diffusive flow through the sphere of radius r, divided by the ion density far away, is 4πD·Rc. -/
theorem neutral_absorber_inward_flow (r Rc D : ℝ) (hr : 0 < r) (hRc : 0 < Rc) (hD : 0 < D) :
    4 * π * r ^ 2 * D * deriv (fun r ↦ 1 - Rc / r) r = 4 * π * D * Rc := by
  have hder : HasDerivAt (fun r ↦ 1 - Rc / r) _ r :=
    ((hasDerivAt_const _ Rc).fun_div (hasDerivAt_id' _) (by positivity)).const_sub 1
  rw [hder.deriv]
  field_simp
  ring

end CoulombCaptureOfPositiveIonsBy
